import Mathlib

/-!
# Accelerator coverage and current share in a PEG–Cl–SPS copper bath

Copper is plated at constant current on a cathode initially covered by a PEG–chloride suppressor layer. In the model, the accelerator SPS, at constant concentration c, displaces this layer irreversibly at a rate kc per unit of suppressed area, so the accelerated area fraction θ obeys dθ/dt = kc(1 − θ). Suppressed and accelerated areas share one overpotential and follow cathodic Tafel laws with the same transfer coefficient and with prefactors iₛ and iₐ. Their currents add.

In the theorems, x is the time t, w is the displacement rate kc, and q is the prefactor ratio iₐ/iₛ. The accelerated area carries the fraction qθ/(1 + (q − 1)θ) of the current. The depolarisation, the drop in overpotential magnitude since the start, is proportional to ln(1 + (q − 1)θ) and reaches half its full value at θ = 1/(1 + √q).
-/

open Real

namespace AcceleratorCoverageAndCurrentShareIn

/-- For a positive displacement rate w and a positive time x, the coverage θ(x) = 1 − exp(−wx) satisfies dθ/dx = w(1 − θ). -/
theorem exponential_coverage_satisfies_displacement_rate_law (x w : ℝ) (hx : 0 < x) (hw : 0 < w) :
    deriv (fun x ↦ 1 - exp ((-w) * x)) x = w * (1 - (1 - exp ((-w) * x))) := by
  have hder : HasDerivAt (fun x ↦ 1 - exp ((-w) * x)) _ x :=
    ((hasDerivAt_id' _).const_mul (-w)).exp.const_sub 1
  rw [hder.deriv]
  ring

/-- For a positive prefactor ratio q, at the coverage θ = 1/(1 + √q), the accelerated area's share of the current, qθ/(1 + (q − 1)θ), equals √q/(1 + √q). The denominator 1 + (q − 1)θ is assumed nonzero. -/
theorem accelerated_current_share_at_half_depolarisation_coverage (q : ℝ) (hq : 0 < q) (hne : 1 + (q - 1) * (1 / (1 + √q)) ≠ 0) :
    q * (1 / (1 + √q)) / (1 + (q - 1) * (1 / (1 + √q))) = √q / (1 + √q) := by
  grind

end AcceleratorCoverageAndCurrentShareIn
